import Mathlib

/-!
# Surface-code spin count and the sensitivity of the required code distance

A rotated surface-code patch of odd distance dd stores one logical qubit in silicon spins, with one spin per data qubit and one ancilla spin per check. Its logical error probability per round is assumed to be aa·(u/w)^((dd+1)/2). Here u is the physical error probability (gates and readout plus spin transport); the threshold w and the prefactor aa are independent of dd and u. A computation of kk logical-qubit rounds (logical qubits times rounds) must have an expected number of logical errors no greater than the budget ee. Write LL = log(aa·kk/ee) and G = log(w/u), using natural logarithms. For aa·kk > ee and u < w, the budget requires dd ≥ x, where x = 2·LL/G − 1 is the distance bound before rounding up to an odd integer. The theorems treat their variables as positive reals.
-/

open Real

namespace SurfaceCodeSpinCountAndThe

/-- The dd² data qubits, (dd − 1)² interior-check ancillas and 2(dd − 1) boundary-check ancillas of a patch add up to 2dd² − 1 spins. -/
theorem patch_spin_count (dd : ℝ) (hdd : 0 < dd) :
    dd ^ 2 + (dd - 1) ^ 2 + 2 * (dd - 1) = 2 * dd ^ 2 - 1 := by
  ring

/-- At fixed LL and threshold w, and for G ≠ 0, the derivative of the distance bound x with respect to the physical error probability u is 2·LL/(u·G²). -/
theorem distance_bound_deriv_error_probability (LL u w : ℝ) (hLL : 0 < LL) (hu : 0 < u) (hw : 0 < w) (hne : log (w / u) ≠ 0)
    (hne1 : u * (log (w / u)) ^ 2 ≠ 0) :
    deriv (fun u ↦ 2 * LL / log (w / u) - 1) u = 2 * LL / (u * (log (w / u)) ^ 2) := by
  have hder : HasDerivAt (fun u ↦ 2 * LL / log (w / u) - 1) _ u :=
    ((hasDerivAt_const _ (2 * LL)).fun_div (((hasDerivAt_const _ w).fun_div (hasDerivAt_id' _) (by positivity)).log (by positivity)) hne).sub_const 1
  rw [hder.deriv]
  field_simp
  ring

/-- For G ≠ 0, the sensitivity of the distance bound x to a fractional change in the number kk of logical-qubit rounds is kk·∂x/∂kk = 2/G. -/
theorem distance_bound_log_sensitivity_to_rounds (aa kk ee u w : ℝ) (haa : 0 < aa) (hkk : 0 < kk) (hee : 0 < ee) (hu : 0 < u) (hw : 0 < w)
    (hne : log (w / u) ≠ 0) :
    kk * deriv (fun kk ↦ 2 * log (aa * kk / ee) / log (w / u) - 1) kk = 2 / log (w / u) := by
  have hder : HasDerivAt (fun kk ↦ 2 * log (aa * kk / ee) / log (w / u) - 1) _ kk :=
    ((((((hasDerivAt_id' _).const_mul aa).div_const ee).log (by positivity)).const_mul 2).div_const (log (w / u))).sub_const 1
  rw [hder.deriv]
  field_simp

/-- For G ≠ 0, the sensitivity of the distance bound x to a fractional change in the physical error probability u is u·∂x/∂u = 2·log(aa·kk/ee)/G². -/
theorem distance_bound_log_sensitivity_to_error_probability (aa kk ee u w : ℝ) (haa : 0 < aa) (hkk : 0 < kk) (hee : 0 < ee) (hu : 0 < u) (hw : 0 < w)
    (hne : log (w / u) ≠ 0) (hne1 : (log (w / u)) ^ 2 ≠ 0) :
    u * deriv (fun u ↦ 2 * log (aa * kk / ee) / log (w / u) - 1) u = 2 * log (aa * kk / ee) / (log (w / u)) ^ 2 := by
  have hder : HasDerivAt (fun u ↦ 2 * log (aa * kk / ee) / log (w / u) - 1) _ u :=
    ((hasDerivAt_const _ (2 * log (aa * kk / ee))).fun_div (((hasDerivAt_const _ w).fun_div (hasDerivAt_id' _) (by positivity)).log (by positivity)) hne).sub_const 1
  rw [hder.deriv]
  field_simp
  ring

/-- Raising the distance from dd to dd + 2 adds 8(dd + 1) spins to a patch of 2dd² − 1 spins. -/
theorem spins_added_by_raising_distance_by_two (dd : ℝ) (hdd : 0 < dd) :
    2 * (dd + 2) ^ 2 - 1 - (2 * dd ^ 2 - 1) = 8 * (dd + 1) := by
  ring

end SurfaceCodeSpinCountAndThe
